import Mathlib

/-!
# Algebraic steps in the Van Vleck susceptibility of J = 0 ions

An ion is confined to one Russell–Saunders term with L = S ≥ 1. Spin–orbit coupling splits it into levels J = 0, …, 2S with states |J,M⟩, the singlet J = 0 lowest. A magnetic field B along z adds μ_B B(g_L L_z + 2S_z) and mixes neighbouring levels through S_z.

In the theorems, s is the spin quantum number S and x is the level's quantum number J, both treated as positive reals; g is the orbital g factor g_L. Within a level the g factor is ḡ = 1 + g/2, and δ = 2 − g is the spin g factor minus the orbital one. The couplings between levels are b₁ = |⟨1,0|S_z|0,0⟩|, b₂ = |⟨2,0|S_z|1,0⟩| and A_J = Σ_M |⟨J,M|S_z|J−1,M⟩|². The expressions for b₁², b₁² + b₂² and A_J + A_(J+1) are taken as given from angular momentum theory.
-/

open Real

namespace AlgebraicStepsInTheVanVleck

/-- Subtracting b₁² = S(S+1)/3 from b₁² + b₂² = (3S(S+1) − 1)/5, the squared norm of S_z|1,0⟩, gives (4S(S+1) − 3)/15, the expression for b₂². -/
theorem b2_squared_by_subtracting_b1_squared (s : ℝ) (hs : 0 < s) :
    (3 * s * (s + 1) - 1) / 5 - s * (s + 1) / 3 = (4 * s * (s + 1) - 3) / 15 := by
  ring

/-- For J > 0, the expression 12A_J = J[(2S+1)² − J²] for the coupling between neighbouring levels satisfies the recurrence 12A_J + 12A_(J+1) = (2J+1)[4S(S+1) − J(J+1)]. -/
theorem coupling_strength_formula_satisfies_recurrence (s x : ℝ) (hs : 0 < s) (hx : 0 < x) :
    x * ((2 * s + 1) ^ 2 - x ^ 2) + (x + 1) * ((2 * s + 1) ^ 2 - (x + 1) ^ 2) = (2 * x + 1) * (4 * s * (s + 1) - x * (x + 1)) := by
  ring

/-- With ḡ = 1 + g_L/2 and δ = 2 − g_L, the combination 4ḡ² + δ² that enters the high-temperature susceptibility equals 2(g_L² + 4). -/
theorem g_factor_combination_in_high_temperature_susceptibility (g : ℝ) :
    4 * (1 + g / 2) ^ 2 + (2 - g) ^ 2 = 2 * (g ^ 2 + 4) := by
  ring

end AlgebraicStepsInTheVanVleck
